import Mathlib

/-!
# Phonon heat capacity and a transverse branch with a kink

In a model of the lattice thermal conductivity of an isotropic crystal, phonons of angular frequency ω have the Bose–Einstein occupation n = 1/(eˣ − 1), with x = ħω/(k_B T). At fixed ω, the heat capacity of a mode is ħω ∂n/∂T = −k_B x² dn/dx.

A transverse branch is continuous and consists of two straight pieces that meet at wavenumber p and angular frequency ω₁. Above this kink, v is the constant group velocity and d = ω − ω₁ is the angular frequency measured from the kink. The wavenumber there is q = p + d/v. The product v q² is ω² times the spectral weight v_g/v_p² in the conductivity integral, where v_g = v is the group velocity and v_p = ω/q is the phase velocity.
-/

open Real

namespace PhononHeatCapacityAndATransverse

/-- For x > 0, −x² times the derivative of the Bose–Einstein occupation 1/(eˣ − 1) with respect to x equals x²eˣ/(eˣ − 1)². This is the heat capacity of a phonon mode in units of k_B. -/
theorem neg_sq_mul_deriv_bose_occupation (x : ℝ) (hx : 0 < x) (hne : exp x - 1 ≠ 0) (hne1 : (exp x - 1) ^ 2 ≠ 0) :
    (-x ^ 2) * deriv (fun x ↦ 1 / (exp x - 1)) x = x ^ 2 * exp x / (exp x - 1) ^ 2 := by
  have hder : HasDerivAt (fun x ↦ 1 / (exp x - 1)) _ x :=
    (hasDerivAt_const _ 1).fun_div ((hasDerivAt_id' _).exp.sub_const 1) hne
  rw [hder.deriv]
  ring

/-- Above the kink, the derivative of v q² with respect to the group velocity v, at fixed p and d, equals q(2p − q), where q = p + d/v. -/
theorem deriv_group_velocity_mul_wavenumber_sq (v p d : ℝ) (hv : 0 < v) (hp : 0 < p) (hd : 0 < d) :
    deriv (fun v ↦ v * (p + d / v) ^ 2) v = (p + d / v) * (2 * p - (p + d / v)) := by
  have hder : HasDerivAt (fun v ↦ v * (p + d / v) ^ 2) _ v :=
    (hasDerivAt_id' _).fun_mul ((((hasDerivAt_const _ d).fun_div (hasDerivAt_id' _) (by positivity)).const_add p).fun_pow 2)
  rw [hder.deriv]
  grind

end PhononHeatCapacityAndATransverse
